import Mathlib

/-!
# Tracer gas filling a leaky sealed cavity

A package with a rigid sealed cavity is exposed to a tracer gas, which enters through a leak. The tracer is an ideal gas at constant temperature, and the cavity contains none at the start. The flow through the leak is free-molecular, so the net tracer flow is the leak's conductance times the difference in tracer partial pressure. No surface takes up or releases tracer, and gas stored in the leak is neglected.

P is the constant tracer partial pressure outside during the exposure, s the time since the exposure began, and pin the tracer partial pressure in the cavity at time s. The exchange rate k is the conductance of the leak divided by the cavity volume. The pure number y is half the product of k and the total duration of the exposure.
-/

open Real

namespace TracerGasFillingALeakySealed

/-- If the tracer pressure in the cavity follows P (1 − exp(−k s)), its derivative with respect to the time s is k times the difference between the outside and inside tracer pressures. -/
theorem filling_pressure_satisfies_tracer_balance (k P s pin : ℝ) (hk : 0 < k) (hP : 0 < P) (hs : 0 < s)
    (epin : pin = P * (1 - exp ((-k) * s))) :
    deriv (fun s ↦ P * (1 - exp ((-k) * s))) s = k * (P - pin) := by
  subst epin
  have hder : HasDerivAt (fun s ↦ P * (1 - exp ((-k) * s))) _ s :=
    (((hasDerivAt_id' _).const_mul (-k)).exp.const_sub 1).const_mul P
  rw [hder.deriv]
  ring

/-- For positive y, the derivative of y cosh y − sinh y with respect to y is y sinh y. -/
theorem deriv_y_cosh_y_sub_sinh_y (y : ℝ) (hy : 0 < y) :
    deriv (fun y ↦ y * cosh y - sinh y) y = y * sinh y := by
  have hder : HasDerivAt (fun y ↦ y * cosh y - sinh y) _ y :=
    ((hasDerivAt_id' _).fun_mul (hasDerivAt_id' _).cosh).fun_sub (hasDerivAt_id' _).sinh
  rw [hder.deriv]
  ring

end TracerGasFillingALeakySealed
